import Mathlib

/-!
# Shell frequency and added mass of a shell-model O²⁻ ion from an isotope pair

A model O²⁻ ion in MgO has a core (mass M) and a shell (mass m). A spring k_c joins them, and k_s ties the shell to a rigid cage. Put k = k_c + k_s, K = λ = k_c, K_BO = K − λ²/k and sw = k/m, the squared shell frequency with the core clamped. The normal-mode angular frequencies Ω obey MΩ⁴ − (M·sw + K)Ω² + sw·K_BO = 0.

Two isotopes share m and the springs. Their core masses are sM and sM + sD, and their squared slow angular frequencies are sa1 and sa2, respectively; sb is the squared fast angular frequency for sM. The sum and product of the roots for sM give the premises K = sM(sa1 + sb − sw) and K_BO = sM·sa1·sb/sw. The shell's added mass is μ = m(λ/k)² = (K − K_BO)/sw. All variables are positive.
-/

open Real

namespace ShellFrequencyAndAddedMassOf

/-- With sw = sa2 + sM(sa1 − sa2)(sb − sa2)/(sD·sa2), and with K and K_BO expressed through the first isotope's frequencies, the normal-mode equation holds for core mass sM + sD at Ω² = sa2. -/
theorem shell_frequency_formula_satisfies_second_isotope_mode_equation (sM sa1 sa2 sb sD : ℝ) (hsM : 0 < sM) (hsa1 : 0 < sa1) (hsa2 : 0 < sa2) (hsb : 0 < sb)
    (hsD : 0 < sD) :
    ((sM + sD) * (sa2 + sM * (sa1 - sa2) * (sb - sa2) / (sD * sa2)) + sM * (sa1 + sb - (sa2 + sM * (sa1 - sa2) * (sb - sa2) / (sD * sa2)))) * sa2 = (sM + sD) * sa2 ^ 2 + sM * sa1 * sb := by
  field_simp
  ring

/-- With K and K_BO expressed through the first isotope's frequencies, the added mass (K − K_BO)/sw equals sM(sb − sw)(sw − sa1)/sw². -/
theorem added_mass_from_mode_frequencies (sM sw sa1 sb : ℝ) (hsM : 0 < sM) (hsw : 0 < sw) (hsa1 : 0 < sa1) (hsb : 0 < sb) :
    (sM * (sa1 + sb - sw) - sM * sa1 * sb / sw) / sw = sM * (sb - sw) * (sw - sa1) / sw ^ 2 := by
  field_simp
  ring

end ShellFrequencyAndAddedMassOf
